import Mathlib

/-!
# Repeated rinsing of a wafer with reversibly adsorbed zinc

A wafer carrying zinc is rinsed repeatedly with equal portions of zinc-free liquid. Each rinse reaches equilibrium before it is drained, and the drain removes liquid only, always leaving the same volume behind. The surface holds zinc in proportion to its concentration in the liquid, with the same coefficient in every rinse.

The volume q is the retained liquid volume plus the volume of liquid that would hold as much zinc as the surface does. One portion has volume h, and x = h/q. The total rinse volume divided by q is s, and n is the number of portions, treated as continuous, so x = s/n. The fraction of zinc left after n portions, adsorbed or in the retained liquid, is (1 + s/n)⁻ⁿ. U is the rinse volume used so far.
-/

open Real

namespace RepeatedRinsingOfAWaferWith

/-- The fraction of zinc removed by one rinse, x/(1 + x), has the derivative 1/(1 + x)² with respect to x. -/
theorem deriv_fraction_removed_by_one_rinse (x : ℝ) (hx : 0 < x) :
    deriv (fun x ↦ x / (1 + x)) x = 1 / (1 + x) ^ 2 := by
  have hder : HasDerivAt (fun x ↦ x / (1 + x)) _ x :=
    (hasDerivAt_id' _).fun_div ((hasDerivAt_id' _).const_add 1) (by positivity)
  rw [hder.deriv]
  ring

/-- At fixed s, the negative logarithm of the fraction left, n ln(1 + s/n), has the derivative ln(1 + s/n) − (s/n)/(1 + s/n) with respect to n. -/
theorem deriv_neg_log_fraction_left_wrt_portions (s n : ℝ) (hs : 0 < s) (hn : 0 < n) :
    deriv (fun n ↦ n * log (1 + s / n)) n = log (1 + s / n) - s / n / (1 + s / n) := by
  have hder : HasDerivAt (fun n ↦ n * log (1 + s / n)) _ n :=
    (hasDerivAt_id' _).fun_mul ((((hasDerivAt_const _ s).fun_div (hasDerivAt_id' _) (by positivity)).const_add 1).log (by positivity))
  rw [hder.deriv]
  field_simp
  ring

/-- For one rinse starting from the fraction 1, the change in the fraction left divided by the portion volume h equals minus the fraction after the rinse divided by q. -/
theorem single_rinse_is_backward_euler_step (h q : ℝ) (hh : 0 < h) (hq : 0 < q) :
    (q / (q + h) - 1) / h = (-(q / (q + h))) / q := by
  field_simp
  ring

/-- The exponential exp(−U/q) has a derivative with respect to the rinse volume U equal to minus itself divided by q. -/
theorem exponential_satisfies_rinse_equation (q U : ℝ) (hq : 0 < q) (hU : 0 < U) :
    deriv (fun U ↦ exp ((-U) / q)) U = (-exp ((-U) / q)) / q := by
  have hder : HasDerivAt (fun U ↦ exp ((-U) / q)) _ U :=
    ((hasDerivAt_id' _).fun_neg.div_const q).exp
  rw [hder.deriv]
  ring

end RepeatedRinsingOfAWaferWith
